import Mathlib

/-!
# Haze of small ammonium sulfate deposits on a photomask

Ammonium sulfate haze on a photomask is modelled as a sheet of equal hemispherical deposits in vacuum, much smaller than the wavelength and at independent random positions. Light falls on the sheet at normal incidence. A field E along the surface gives a deposit of volume V the dipole moment ε₀AVE, where A is a dimensionless constant. Each deposit then has the scattering cross-section k⁴|A|²V²/(6π), with k = 2π/ll, and the diffusely scattered powers add. The haze H is the diffusely scattered power divided by the incident power. The theorems concern H/|A|², which is nn·k⁴V²/(6π).

Here nn is the number of deposits per unit area, ll the wavelength, q the total deposited volume per unit area, and rr the radius of a deposit.
-/

open Real

namespace HazeOfSmallAmmoniumSulfateDeposits

/-- If each deposit has the volume q/nn, then H/|A|² equals (8π³/3)·q²/(nn·ll⁴). -/
theorem haze_from_deposited_volume (q nn ll : ℝ) (hq : 0 < q) (hnn : 0 < nn) (hll : 0 < ll) :
    nn * (2 * π / ll) ^ 4 * (q / nn) ^ 2 / (6 * π) = 8 * π ^ 3 / 3 * q ^ 2 / (nn * ll ^ 4) := by
  field_simp
  ring

/-- If each deposit has the hemisphere volume 2π·rr³/3, then H/|A|² equals (32π⁵/27)·nn·rr⁶/ll⁴. -/
theorem haze_from_deposit_radius (nn ll rr : ℝ) (hnn : 0 < nn) (hll : 0 < ll) (hrr : 0 < rr) :
    nn * (2 * π / ll) ^ 4 * (2 * π * rr ^ 3 / 3) ^ 2 / (6 * π) = 32 * π ^ 5 / 27 * nn * rr ^ 6 / ll ^ 4 := by
  field_simp
  ring

end HazeOfSmallAmmoniumSulfateDeposits
